import Mathlib

/-!
# Strain and gradient energy in a coherent SiGe superlattice

A coherent stack of Si–Ge layers on a diamond-cubic lattice has a Ge fraction that varies weakly as a cosine along [001]. Its top surface is free, so the normal stress along [001] is zero. The elastic constants C₁₁ and C₁₂ are p and q, and e1 is the in-plane strain of a layer, equal in both in-plane directions.

Atoms are randomly arranged within each (001) plane, and x1 and x2 are the Ge fractions of two adjacent planes. Nearest-neighbour bonds give the regular-solution energy Om·c(1 − c) per atom at Ge fraction c. The cubic cell edge is al, with 8 sites per cell and a plane spacing of al/4. The wavenumber k is 2π divided by the period of the composition wave, which is long compared with the plane spacing.
-/

open Real

namespace StrainAndGradientEnergyInA

/-- With the strain −2C₁₂e1/C₁₁ along [001], the cubic elastic energy density of a layer equals Y·e1², where Y = C₁₁ + C₁₂ − 2C₁₂²/C₁₁ is the biaxial modulus. -/
theorem elastic_energy_of_biaxially_strained_layer (p q e1 : ℝ) (hp : 0 < p) (hq : 0 < q) (he1 : 0 < e1) :
    p * (2 * e1 ^ 2 + ((-2) * q * e1 / p) ^ 2) / 2 + q * (e1 ^ 2 + 2 * e1 * ((-2) * q * e1 / p)) = (p + q - 2 * q ^ 2 / p) * e1 ^ 2 := by
  field_simp
  ring

/-- The probability that a bond between two adjacent planes joins Si to Ge is the sum of x(1 − x) for each plane plus the squared difference of their Ge fractions. -/
theorem mixed_bond_probability_splits_into_plane_terms_and_squared_difference (x1 x2 : ℝ) (hx1 : 0 < x1) (hx2 : 0 < x2) :
    x1 * (1 - x2) + x2 * (1 - x1) = x1 * (1 - x1) + x2 * (1 - x2) + (x1 - x2) ^ 2 := by
  ring

/-- For a cosine composition wave, the mean gradient energy per volume and per squared amplitude, written with the site density 8/al³ and the plane spacing al/4, equals κk²/2 with the gradient coefficient κ = Om/(4·al). -/
theorem mean_gradient_energy_of_cosine_wave_from_bond_energy (Om k al : ℝ) (hOm : 0 < Om) (hk : 0 < k) (hal : 0 < al) :
    8 / al ^ 3 * Om * (k * al / 4) ^ 2 / 4 = Om / (4 * al) * k ^ 2 / 2 := by
  field_simp
  ring

end StrainAndGradientEnergyInA
